import Mathlib

/-!
# Two identities for the peak reflectance of an absorbing multilayer

A semi-infinite periodic stack with sharp interfaces alternates an absorber A and a spacer B, with indices n = 1 − δ + iβ. For s-polarised light and weak contrast, a two-wave approximation gives the first-order peak reflectance (1 − w)/(1 + w), where w² = (1 − y²)/(1 + f²y²). This result is taken as given; the theorems rewrite y and w² algebraically.

G is the fraction Γ of the period occupied by A; ba and bb are the absorption indices β_A and β_B. Thus ba − bb is Δβ, and G·ba + (1 − G)·bb is the thickness average β̄. The contrast Δδ = δ_A − δ_B is dd. The variable yy stands for the Fourier factor s = sin(πΓ)/π, treated as an arbitrary positive number. Further, f = Δδ/Δβ, g = β_B/Δβ and y = s/(Γ + g).
-/

open Real

namespace TwoIdentitiesForThePeakReflectance

/-- For positive Γ, β_A and β_B and nonzero denominators, the parameter y = s/(Γ + β_B/Δβ), with s = sin(πΓ)/π, equals sΔβ/β̄. -/
theorem coupling_parameter_in_terms_of_mean_absorption (G ba bb : ℝ) (hG : 0 < G) (hba : 0 < ba) (hbb : 0 < bb) (hne : G + bb / (ba - bb) ≠ 0)
    (hne1 : ba - bb ≠ 0) (hne2 : G * ba + (1 - G) * bb ≠ 0) :
    sin (π * G) / π / (G + bb / (ba - bb)) = sin (π * G) / π * (ba - bb) / (G * ba + (1 - G) * bb) := by
  field_simp
  ring

/-- With y = sΔβ/β̄ and f = Δδ/Δβ, the quantity w² = (1 − y²)/(1 + f²y²) equals (β̄² − s²Δβ²)/(β̄² + s²Δδ²). Here Γ, s, β_A, β_B and Δδ are positive, and all denominators, including Δβ, are nonzero. -/
theorem w_squared_in_terms_of_optical_constants (G yy ba bb dd : ℝ) (hG : 0 < G) (hyy : 0 < yy) (hba : 0 < ba) (hbb : 0 < bb)
    (hdd : 0 < dd)
    (hne : 1 + (dd / (ba - bb)) ^ 2 * (yy * (ba - bb) / (G * ba + (1 - G) * bb)) ^ 2 ≠ 0)
    (hne1 : G * ba + (1 - G) * bb ≠ 0) (hne2 : ba - bb ≠ 0)
    (hne3 : (G * ba + (1 - G) * bb) ^ 2 + yy ^ 2 * dd ^ 2 ≠ 0) :
    (1 - (yy * (ba - bb) / (G * ba + (1 - G) * bb)) ^ 2) / (1 + (dd / (ba - bb)) ^ 2 * (yy * (ba - bb) / (G * ba + (1 - G) * bb)) ^ 2) = ((G * ba + (1 - G) * bb) ^ 2 - yy ^ 2 * (ba - bb) ^ 2) / ((G * ba + (1 - G) * bb) ^ 2 + yy ^ 2 * dd ^ 2) := by
  grind

end TwoIdentitiesForThePeakReflectance
